import Mathlib

/-!
# Overlay and crosstalk between parallel wires in a split metal layer

A floating victim wire lies between two driven neighbours. Overlay d shifts it to the right, making the gaps g − d and g + d; x = d/g, physically |x| < 1. The wires are equipotentials, and each gap is a parallel-plate capacitor without fringing. In units of the zero-overlay coupling, the right coupling is 1/(1 − x), the left is 1/(1 + x), and gam is the victim's fixed ground capacitance. A neighbour's crosstalk coefficient (k_R or k_L, the victim's voltage change per step on that neighbour) is its coupling divided by the sum of both couplings and gam. At zero overlay both equal k₀ = 1/(2 + gam). Wrongly giving each neighbour half the total coupling yields one common coefficient, k_w. The symbol bb stands for gam/(2 + gam). The algebraic identities assume x > 0 (right neighbour nearer) and nonzero denominators.
-/

open Real

namespace OverlayAndCrosstalkBetweenParallelWires

/-- The right and left couplings add up to 2/(1 − x²), in units of the zero-overlay coupling. -/
theorem total_sidewall_capacitance (x : ℝ) (hx : 0 < x) (hne : 1 - x ≠ 0) (hne1 : 1 - x ^ 2 ≠ 0) :
    1 / (1 - x) + 1 / (1 + x) = 2 / (1 - x ^ 2) := by
  field_simp
  ring

/-- Wrongly assigning half the total sidewall capacitance to a neighbour gives the coefficient k_w = 1/(2 + gam·(1 − x²)). -/
theorem equal_split_crosstalk_coefficient (x gam : ℝ) (hx : 0 < x) (hgam : 0 < gam) (hne : 2 / (1 - x ^ 2) + gam ≠ 0)
    (hne1 : 1 - x ^ 2 ≠ 0) (hne2 : 2 + gam * (1 - x ^ 2) ≠ 0) :
    1 / (1 - x ^ 2) / (2 / (1 - x ^ 2) + gam) = 1 / (2 + gam * (1 - x ^ 2)) := by
  field_simp

/-- The equal-split coefficient k_w equals k₀/(1 − bb·x²), with k₀ = 1/(2 + gam) and bb = gam/(2 + gam). -/
theorem equal_split_coefficient_in_terms_of_nominal (x gam : ℝ) (hx : 0 < x) (hgam : 0 < gam) (hne : 2 + gam * (1 - x ^ 2) ≠ 0)
    (hne1 : 1 - gam / (2 + gam) * x ^ 2 ≠ 0) :
    1 / (2 + gam * (1 - x ^ 2)) = 1 / (2 + gam) / (1 - gam / (2 + gam) * x ^ 2) := by
  grind

/-- The derivative of k_w/k₀ with respect to x vanishes at x = 0. -/
theorem equal_split_coefficient_flat_at_zero_overlay (gam : ℝ) (hgam : 0 < gam) (hne : 2 + gam * (1 - 0 ^ 2) ≠ 0) :
    deriv (fun x ↦ (2 + gam) / (2 + gam * (1 - x ^ 2))) 0 = 0 := by
  have hder : HasDerivAt (fun x ↦ (2 + gam) / (2 + gam * (1 - x ^ 2))) _ 0 :=
    (hasDerivAt_const _ (2 + gam)).fun_div (((((hasDerivAt_id' _).fun_pow 2).const_sub 1).const_mul gam).const_add 2) (by positivity)
  rw [hder.deriv]
  ring

/-- The right coupling is the even part 1/(1 − x²) plus the odd term x/(1 − x²). -/
theorem right_coupling_even_plus_odd_part (x : ℝ) (hx : 0 < x) (hne : 1 - x ≠ 0) (hne1 : 1 - x ^ 2 ≠ 0) :
    1 / (1 - x) = 1 / (1 - x ^ 2) + x / (1 - x ^ 2) := by
  field_simp
  ring

/-- The left coupling is the even part 1/(1 − x²) minus the odd term x/(1 − x²). -/
theorem left_coupling_even_minus_odd_part (x : ℝ) (hx : 0 < x) (hne : 1 - x ^ 2 ≠ 0) :
    1 / (1 + x) = 1 / (1 - x ^ 2) - x / (1 - x ^ 2) := by
  field_simp
  ring

/-- With the two couplings kept separate, the crosstalk coefficient of the nearer, right neighbour is k_R = (1 + x)/(2 + gam·(1 − x²)). -/
theorem near_neighbour_crosstalk_coefficient (x gam : ℝ) (hx : 0 < x) (hgam : 0 < gam) (hne : 1 / (1 - x) + 1 / (1 + x) + gam ≠ 0)
    (hne1 : 1 - x ≠ 0) (hne2 : 2 + gam * (1 - x ^ 2) ≠ 0) :
    1 / (1 - x) / (1 / (1 - x) + 1 / (1 + x) + gam) = (1 + x) / (2 + gam * (1 - x ^ 2)) := by
  grind

/-- With the two couplings kept separate, the crosstalk coefficient of the farther, left neighbour is k_L = (1 − x)/(2 + gam·(1 − x²)). -/
theorem far_neighbour_crosstalk_coefficient (x gam : ℝ) (hx : 0 < x) (hgam : 0 < gam) (hne : 1 / (1 - x) + 1 / (1 + x) + gam ≠ 0)
    (hne1 : 1 - x ≠ 0) (hne2 : 2 + gam * (1 - x ^ 2) ≠ 0) :
    1 / (1 + x) / (1 / (1 - x) + 1 / (1 + x) + gam) = (1 - x) / (2 + gam * (1 - x ^ 2)) := by
  grind

/-- With k_R/k₀ = (1 + x)/(1 − bb·x²) and k_w/k₀ = 1/(1 − bb·x²), the fractional rise of k_R above k₀ is 1 + 1/(bb·x) times that of the equal-split coefficient k_w. -/
theorem equal_split_understatement_factor (x bb : ℝ) (hx : 0 < x) (hbb : 0 < bb) (hne : 1 / (1 - bb * x ^ 2) - 1 ≠ 0)
    (hne1 : 1 - bb * x ^ 2 ≠ 0) :
    ((1 + x) / (1 - bb * x ^ 2) - 1) / (1 / (1 - bb * x ^ 2) - 1) = 1 + 1 / (bb * x) := by
  grind

end OverlayAndCrosstalkBetweenParallelWires
